import Mathlib

/-!
# Raman polarisation ratios and the three invariants of the Raman tensor

Randomly oriented molecules with a real, possibly asymmetric Raman tensor α scatter light forward (electric-dipole scattering). a2, g2, d2, assumed positive, are Long's invariants: a² = (tr α/3)², the anisotropy γ² and the antisymmetric anisotropy δ². Placzek's invariants, the squared norms of α's isotropic, symmetric traceless and antisymmetric parts, are G⁰ = 3a², Gˢ = 2γ²/3, Gᵃ = 2δ²/3.

cA, cB, cC are the coefficients in the orientational average ⟨αᵢⱼαₖₗ⟩ = cA δᵢⱼδₖₗ + cB δᵢₖδⱼₗ + cC δᵢₗδⱼₖ (Kronecker deltas); their values are hypotheses. Up to a common prefactor, linearly polarised light gives intensities I∥ = cA+cB+cC (parallel) and I⊥ = cB (perpendicular); circularly polarised light gives I₊ = cA+cB (helicity preserved) and I₋ = cB+cC (reversed).

rhoS is the depolarisation ratio ρ = I⊥/I∥, PS the forward reversal coefficient P = I₋/I₊, and Stot is S = 45(I∥+I⊥); their expressions in the invariants are hypotheses.
-/

open Real

namespace RamanPolarisationRatiosAndTheThree

/-- The parallel intensity I∥ = cA + cB + cC satisfies 45 I∥ = 45a² + 4γ². -/
theorem parallel_intensity_in_long_invariants (a2 g2 d2 cA cB cC : ℝ) (ha2 : 0 < a2) (hg2 : 0 < g2) (hd2 : 0 < d2)
    (ecA : cA = a2 - 2 * g2 / 45) (ecB : cB = g2 / 15 + d2 / 9) (ecC : cC = g2 / 15 - d2 / 9) :
    45 * (cA + cB + cC) = 45 * a2 + 4 * g2 := by
  subst ecC ecB ecA
  ring

/-- The perpendicular intensity I⊥ = cB satisfies 45 I⊥ = 3γ² + 5δ². -/
theorem perpendicular_intensity_in_long_invariants (g2 d2 cB : ℝ) (hg2 : 0 < g2) (hd2 : 0 < d2) (ecB : cB = g2 / 15 + d2 / 9) :
    45 * cB = 3 * g2 + 5 * d2 := by
  subst ecB
  ring

/-- The forward intensity with preserved helicity, I₊ = cA + cB, satisfies 45 I₊ = 45a² + γ² + 5δ². -/
theorem preserved_helicity_intensity_in_long_invariants (a2 g2 d2 cA cB : ℝ) (ha2 : 0 < a2) (hg2 : 0 < g2) (hd2 : 0 < d2)
    (ecA : cA = a2 - 2 * g2 / 45) (ecB : cB = g2 / 15 + d2 / 9) :
    45 * (cA + cB) = 45 * a2 + g2 + 5 * d2 := by
  subst ecB ecA
  ring

/-- The forward intensity with reversed helicity, I₋ = cB + cC, satisfies 45 I₋ = 6γ². -/
theorem reversed_helicity_intensity_in_long_invariants (g2 d2 cB cC : ℝ) (hg2 : 0 < g2) (hd2 : 0 < d2) (ecB : cB = g2 / 15 + d2 / 9)
    (ecC : cC = g2 / 15 - d2 / 9) :
    45 * (cB + cC) = 6 * g2 := by
  subst ecC ecB
  ring

/-- The parallel intensity satisfies 30 I∥ = 10G⁰ + 4Gˢ, with G⁰ written as 3a² and Gˢ as 2γ²/3. -/
theorem parallel_intensity_in_placzek_invariants (a2 g2 d2 cA cB cC : ℝ) (ha2 : 0 < a2) (hg2 : 0 < g2) (hd2 : 0 < d2)
    (ecA : cA = a2 - 2 * g2 / 45) (ecB : cB = g2 / 15 + d2 / 9) (ecC : cC = g2 / 15 - d2 / 9) :
    30 * (cA + cB + cC) = 10 * (3 * a2) + 4 * (2 * g2 / 3) := by
  subst ecC ecB ecA
  ring

/-- The perpendicular intensity satisfies 30 I⊥ = 3Gˢ + 5Gᵃ, with Gˢ written as 2γ²/3 and Gᵃ as 2δ²/3. -/
theorem perpendicular_intensity_in_placzek_invariants (g2 d2 cB : ℝ) (hg2 : 0 < g2) (hd2 : 0 < d2) (ecB : cB = g2 / 15 + d2 / 9) :
    30 * cB = 3 * (2 * g2 / 3) + 5 * (2 * d2 / 3) := by
  subst ecB
  ring

/-- The forward intensity with preserved helicity satisfies 30 I₊ = 10G⁰ + Gˢ + 5Gᵃ, with G⁰ written as 3a², Gˢ as 2γ²/3 and Gᵃ as 2δ²/3. -/
theorem preserved_helicity_intensity_in_placzek_invariants (a2 g2 d2 cA cB : ℝ) (ha2 : 0 < a2) (hg2 : 0 < g2) (hd2 : 0 < d2)
    (ecA : cA = a2 - 2 * g2 / 45) (ecB : cB = g2 / 15 + d2 / 9) :
    30 * (cA + cB) = 10 * (3 * a2) + 2 * g2 / 3 + 5 * (2 * d2 / 3) := by
  subst ecB ecA
  ring

/-- The forward intensity with reversed helicity satisfies 30 I₋ = 6Gˢ, with Gˢ written as 2γ²/3. -/
theorem reversed_helicity_intensity_in_placzek_invariants (g2 d2 cB cC : ℝ) (hg2 : 0 < g2) (hd2 : 0 < d2) (ecB : cB = g2 / 15 + d2 / 9)
    (ecC : cC = g2 / 15 - d2 / 9) :
    30 * (cB + cC) = 6 * (2 * g2 / 3) := by
  subst ecC ecB
  ring

/-- If I₋ is wrongly taken as γ²/5 in place of Gˢ/5, then 45 times the sum of the two circular intensities exceeds 45 times the sum of the two linear intensities, cA + 2cB + cC, by 3γ². -/
theorem mixed_normalisation_gives_excess_in_circular_sum (a2 g2 d2 cA cB cC : ℝ) (ha2 : 0 < a2) (hg2 : 0 < g2) (hd2 : 0 < d2)
    (ecA : cA = a2 - 2 * g2 / 45) (ecB : cB = g2 / 15 + d2 / 9) (ecC : cC = g2 / 15 - d2 / 9) :
    45 * (cA + cB + g2 / 5) - 45 * (cA + 2 * cB + cC) = 3 * g2 := by
  subst ecC ecB ecA
  ring

/-- The forward reversal coefficient gives the anisotropy relative to S = 45a² + 7γ² + 5δ²: P/(1 + P) = 6γ²/S. -/
theorem anisotropy_fraction_from_reversal_coefficient (a2 g2 d2 PS Stot : ℝ) (ha2 : 0 < a2) (hg2 : 0 < g2) (hd2 : 0 < d2)
    (ePS : PS = 6 * g2 / (45 * a2 + g2 + 5 * d2)) (eStot : Stot = 45 * a2 + 7 * g2 + 5 * d2) :
    PS / (1 + PS) = 6 * g2 / Stot := by
  subst eStot ePS
  field_simp
  ring

/-- The depolarisation ratio and the forward reversal coefficient give the antisymmetric share of S: ρ/(1 + ρ) − P/(2(1 + P)) = 5δ²/S. -/
theorem antisymmetric_fraction_from_polarisation_ratios (a2 g2 d2 PS Stot rhoS : ℝ) (ha2 : 0 < a2) (hg2 : 0 < g2) (hd2 : 0 < d2)
    (ePS : PS = 6 * g2 / (45 * a2 + g2 + 5 * d2)) (eStot : Stot = 45 * a2 + 7 * g2 + 5 * d2)
    (erhoS : rhoS = (3 * g2 + 5 * d2) / (45 * a2 + 4 * g2)) :
    rhoS / (1 + rhoS) - PS / (2 * (1 + PS)) = 5 * d2 / Stot := by
  subst erhoS eStot ePS
  field_simp
  ring

/-- The depolarisation ratio and the forward reversal coefficient give the isotropic share of S: 1/(1 + ρ) − 2P/(3(1 + P)) = 45a²/S. -/
theorem isotropic_fraction_from_polarisation_ratios (a2 g2 d2 PS Stot rhoS : ℝ) (ha2 : 0 < a2) (hg2 : 0 < g2) (hd2 : 0 < d2)
    (ePS : PS = 6 * g2 / (45 * a2 + g2 + 5 * d2)) (eStot : Stot = 45 * a2 + 7 * g2 + 5 * d2)
    (erhoS : rhoS = (3 * g2 + 5 * d2) / (45 * a2 + 4 * g2)) :
    1 / (1 + rhoS) - 2 * PS / (3 * (1 + PS)) = 45 * a2 / Stot := by
  subst erhoS eStot ePS
  field_simp
  ring

end RamanPolarisationRatiosAndTheThree
